import Mathlib

/-!
# Depletion layer of a reverse-biased p⁺n junction

An abrupt p⁺n junction has uniform, fully ionised donor density dn on the n side and acceptor density da on the p side. The depletion approximation, Boltzmann statistics and flat quasi-Fermi levels are assumed. Vr is the reverse bias, counted positive. With the intrinsic carrier density n_i, fn = (kT/q) ln(dn/n_i) and fp = (kT/q) ln(da/n_i) are voltages, and fn + fp is the built-in voltage.

If the n side takes up all the band bending, a bending ψ is reached at the distance K√ψ from the depletion edge on the n side, where K = √(2ε/(q·dn)), ε is the permittivity and q the elementary charge. If both sides share the bending, t is the depletion width on the n side, and charge neutrality makes the width on the p side dn·t/da. Each side's voltage is then proportional to its doping times its width squared.
-/

open Real

namespace DepletionLayerOfAReverseBiased

/-- In the one-sided junction, the distance from the point where the hole density equals n_i to the metallurgical junction, divided by K, is √(fn + fp + Vr) − √(fn + Vr). It equals fp divided by the sum of the same two roots. -/
theorem width_between_intrinsic_hole_density_and_junction (fn fp Vr : ℝ) (hfn : 0 < fn) (hfp : 0 < fp) (hVr : 0 < Vr) :
    √(fn + fp + Vr) - √(fn + Vr) = fp / (√(fn + fp + Vr) + √(fn + Vr)) := by
  grind

/-- With depletion widths that satisfy charge neutrality, the n side takes up the fraction da/(da + dn) of the total band bending. -/
theorem n_side_fraction_of_band_bending (t dn da : ℝ) (ht : 0 < t) (hdn : 0 < dn) (hda : 0 < da) :
    dn * t ^ 2 / (dn * t ^ 2 + da * (dn * t / da) ^ 2) = da / (da + dn) := by
  field_simp

end DepletionLayerOfAReverseBiased
